import Mathlib

/-!
# First-order capacitance and area changes of a square parallel-plate capacitor

A metal–insulator–metal capacitor has a dielectric film under a square top electrode of nominal side L. Each element of the electrode acts as a local parallel plate with capacitance per area ε₀κ/t, where κ is the relative permittivity and t the film thickness; fringing fields are left out.

In the first theorem, κ = κ₀(1 + ep·p1) and t = t₀(1 + ep·p2), with nominal values κ₀ and t₀. Here p1 and p2 are the relative deviations of permittivity and thickness at ep = 1, both taken as positive, and ep is a dimensionless factor that scales them together. In the second theorem, ep is instead a length: the common outward displacement of all four electrode edges, so that the side becomes L + 2·ep.
-/

open Real

namespace FirstOrderCapacitanceAndAreaChanges

/-- The local capacitance per area, divided by its nominal value, has the derivative p1 − p2 with respect to the scale factor ep at ep = 0. -/
theorem deriv_relative_capacitance_per_area_at_zero (p1 p2 : ℝ) (hp1 : 0 < p1) (hp2 : 0 < p2) (hne : 1 + 0 * p2 ≠ 0) :
    deriv (fun ep ↦ (1 + ep * p1) / (1 + ep * p2)) 0 = p1 - p2 := by
  have hder : HasDerivAt (fun ep ↦ (1 + ep * p1) / (1 + ep * p2)) _ 0 :=
    (((hasDerivAt_id' _).mul_const p1).const_add 1).fun_div (((hasDerivAt_id' _).mul_const p2).const_add 1) (by positivity)
  rw [hder.deriv]
  ring

/-- The area of the square electrode has the derivative 4L, its nominal perimeter, with respect to the common outward edge displacement ep at ep = 0. -/
theorem deriv_electrode_area_by_edge_displacement_at_zero (L : ℝ) (hL : 0 < L) :
    deriv (fun ep ↦ (L + 2 * ep) ^ 2) 0 = 4 * L := by
  have hder : HasDerivAt (fun ep ↦ (L + 2 * ep) ^ 2) _ 0 :=
    (((hasDerivAt_id' _).const_mul 2).const_add L).fun_pow 2
  rw [hder.deriv]
  ring

end FirstOrderCapacitanceAndAreaChanges
